import Mathlib

/-!
# Dilatation centre in a finite elastic sphere

A point dilatation centre, such as a solute atom in a crystal, sits at the middle of an isotropic, linearly elastic sphere of radius Rs with a free surface. The Lamé constants are lam and mu (mu is the shear modulus), both taken positive. The radial displacement at distance rr from the centre is taken as u(rr) = A1/rr² + 4·mu·A1·rr/((3·lam + 2·mu)·Rs³). The first term is the field in an infinite medium, where the flux of displacement through any closed surface around the centre is 4π·A1. The second is the additional field in the finite sphere. The coefficient A1 is positive, so the centre pushes outwards. The radial stress is (lam + 2·mu)·u′ + 2·lam·u/rr, where u′ is the derivative with respect to rr. The bulk modulus is lam + 2·mu/3, and the longitudinal stiffness C₁₁ is lam + 2·mu.
-/

open Real

namespace DilatationCentreInAFiniteElastic

/-- For the given displacement field, the radial stress vanishes at the surface of the sphere. -/
theorem radial_stress_zero_at_sphere_surface (lam mu Rs A1 : ℝ) (hlam : 0 < lam) (hmu : 0 < mu) (hRs : 0 < Rs) (hA1 : 0 < A1) :
    (lam + 2 * mu) * deriv (fun rr ↦ A1 / rr ^ 2 + 4 * mu * A1 * rr / ((3 * lam + 2 * mu) * Rs ^ 3)) Rs + 2 * lam * (A1 / Rs ^ 2 + 4 * mu * A1 * Rs / ((3 * lam + 2 * mu) * Rs ^ 3)) / Rs = 0 := by
  have hder : HasDerivAt (fun rr ↦ A1 / rr ^ 2 + 4 * mu * A1 * rr / ((3 * lam + 2 * mu) * Rs ^ 3)) _ Rs :=
    ((hasDerivAt_const _ A1).fun_div ((hasDerivAt_id' _).fun_pow 2) (by positivity)).fun_add (((hasDerivAt_id' _).const_mul (4 * mu * A1)).div_const ((3 * lam + 2 * mu) * Rs ^ 3))
  rw [hder.deriv]
  field_simp
  ring

/-- The surface area of the sphere times the radial displacement there, which is the volume change to first order, equals the infinite-medium value 4π·A1 times the ratio of C₁₁ to the bulk modulus. -/
theorem sphere_volume_change_eq_infinite_medium_flux_mul_stiffness_ratio (lam mu Rs A1 : ℝ) (hlam : 0 < lam) (hmu : 0 < mu) (hRs : 0 < Rs) (hA1 : 0 < A1) :
    4 * π * Rs ^ 2 * (A1 / Rs ^ 2 + 4 * mu * A1 * Rs / ((3 * lam + 2 * mu) * Rs ^ 3)) = 4 * π * A1 * (lam + 2 * mu) / (lam + 2 * mu / 3) := by
  field_simp
  ring

end DilatationCentreInAFiniteElastic
